import Mathlib

/-!
# SF₆ recovery in a cold trap: response to temperature, pressure and dilution

A steady ideal-gas stream of SF₆ (molar flow a) and nitrogen (molar flow b), with SF₆ mole fraction y = a/(a+b), passes through a cold trap at uniform total pressure Q. The coldest surface has absolute temperature t. Nitrogen neither condenses nor dissolves. SF₆ deposits as a pure solid of negligible volume and constant sublimation enthalpy ΔH > 0. Its saturation pressure is p = A·exp(−th/t), where A is a constant pressure and th = ΔH/R_g, with R_g the gas constant.

Solid forms if y·Q > p; at best, the outlet gas is then in equilibrium with it. The escaping share of the SF₆ feed is then the loss fraction L = (b/a)·p/(Q−p), where b/a = (1−y)/y, and the maximum recovery is 1−L. The factor k multiplies the nitrogen flow at fixed SF₆ flow.
-/

open Real

namespace SfRecoveryInAColdTrap

/-- The saturation pressure A·exp(−th/t) has logarithmic derivative th/t² with respect to the temperature t, which is the Clausius–Clapeyron relation. -/
theorem log_derivative_of_saturation_pressure (th t A : ℝ) (hth : 0 < th) (ht : 0 < t) (hA : 0 < A) :
    deriv (fun t ↦ A * exp ((-th) / t)) t / (A * exp ((-th) / t)) = th / t ^ 2 := by
  have hder : HasDerivAt (fun t ↦ A * exp ((-th) / t)) _ t :=
    ((hasDerivAt_const _ (-th)).fun_div (hasDerivAt_id' _) (by positivity)).exp.const_mul A
  rw [hder.deriv]
  field_simp
  ring

/-- The formula for the maximum recovery gives zero when the saturation pressure equals the SF₆ partial pressure y·Q of the feed. -/
theorem recovery_zero_at_condensation_threshold (Q y : ℝ) (hQ : 0 < Q) (hy : 0 < y) (hne : Q - y * Q ≠ 0) :
    1 - (1 - y) / y * (y * Q) / (Q - y * Q) = 0 := by
  grind

/-- At fixed total pressure Q and with p = A·exp(−th/t), the ratio p/(Q−p) of SF₆ to nitrogen in the saturated outlet gas has logarithmic derivative (Q/(Q−p))·th/t² with respect to the temperature t. -/
theorem log_derivative_of_outlet_mole_ratio (Q th t A : ℝ) (hQ : 0 < Q) (hth : 0 < th) (ht : 0 < t) (hA : 0 < A)
    (hne : A * exp ((-th) / t) / (Q - A * exp ((-th) / t)) ≠ 0)
    (hne1 : Q - A * exp ((-th) / t) ≠ 0) :
    deriv (fun t ↦ A * exp ((-th) / t) / (Q - A * exp ((-th) / t))) t / (A * exp ((-th) / t) / (Q - A * exp ((-th) / t))) = Q / (Q - A * exp ((-th) / t)) * th / t ^ 2 := by
  have hder : HasDerivAt (fun t ↦ A * exp ((-th) / t) / (Q - A * exp ((-th) / t))) _ t :=
    (((hasDerivAt_const _ (-th)).fun_div (hasDerivAt_id' _) (by positivity)).exp.const_mul A).fun_div ((((hasDerivAt_const _ (-th)).fun_div (hasDerivAt_id' _) (by positivity)).exp.const_mul A).const_sub Q) hne1
  rw [hder.deriv]
  field_simp
  ring

/-- Doubling the total pressure Q at fixed flows and saturation pressure multiplies the loss fraction (b/a)·p/(Q−p) by (Q−p)/(2Q−p). -/
theorem loss_ratio_on_doubling_pressure (a b Q p : ℝ) (ha : 0 < a) (hb : 0 < b) (hQ : 0 < Q) (hp : 0 < p)
    (hne : b / a * p / (Q - p) ≠ 0) (hne1 : 2 * Q - p ≠ 0) (hne2 : Q - p ≠ 0) :
    b / a * p / (2 * Q - p) / (b / a * p / (Q - p)) = (Q - p) / (2 * Q - p) := by
  field_simp

/-- If the nitrogen flow is multiplied by k at fixed SF₆ flow and saturation pressure, changing the total pressure from Q to p + k·(Q−p) restores the original loss fraction. -/
theorem compensating_pressure_restores_loss_after_dilution (a b Q p k : ℝ) (ha : 0 < a) (hb : 0 < b) (hQ : 0 < Q) (hp : 0 < p) (hk : 0 < k)
    (hne : p + k * (Q - p) - p ≠ 0) (hne1 : Q - p ≠ 0) :
    k * (b / a) * p / (p + k * (Q - p) - p) = b / a * p / (Q - p) := by
  field_simp
  ring

end SfRecoveryInAColdTrap
